import Mathlib

/-!
# De Morgan's laws in arithmetic form for inverter-free domino logic

A network of AND/OR gates and inverters is mapped to inverter-free domino logic by giving each node two rails, true and complemented. A gate's complemented rail comes from its dual (AND and OR exchanged), fed by the opposite input rails.

For signals 0 and 1, the complement of x is 1 − x, x AND y is xy, x OR y is x + y − xy, and x XOR y is x + y − 2xy. The theorems are identities between these polynomials, stated for positive real u, v, pa, pb.

Here u and v are the values of the two nodes feeding a gate, and pa and pb are the parities of the numbers of inverters on these connections. The gate receives sa = u XOR pa and sb = v XOR pb. The opposite rails carry ta = u XOR (1 − pa) and tb = v XOR (1 − pb).
-/

open Real

namespace DeMorganSLawsInArithmetic

/-- De Morgan's law for AND in polynomial form: for positive real u and v, the complement of u AND v equals the OR of the complements 1 − u and 1 − v. -/
theorem complement_of_and_eq_or_of_complements (u v : ℝ) (hu : 0 < u) (hv : 0 < v) :
    1 - u * v = 1 - u + (1 - v) - (1 - u) * (1 - v) := by
  ring

/-- De Morgan's law for OR in polynomial form: for positive real u and v, the complement of u OR v equals the AND of the complements 1 − u and 1 − v. -/
theorem complement_of_or_eq_and_of_complements (u v : ℝ) (hu : 0 < u) (hv : 0 < v) :
    1 - (u + v - u * v) = (1 - u) * (1 - v) := by
  ring

/-- In polynomial form, for positive real u, v, pa and pb, the OR of the opposite rails ta and tb equals the complement of the AND of the gate inputs sa and sb. -/
theorem or_of_opposite_rails_eq_complement_of_and (u v pa pb sa sb ta tb : ℝ) (hu : 0 < u) (hv : 0 < v) (hpa : 0 < pa) (hpb : 0 < pb)
    (esa : sa = u + pa - 2 * u * pa) (esb : sb = v + pb - 2 * v * pb)
    (eta : ta = u + (1 - pa) - 2 * u * (1 - pa)) (etb : tb = v + (1 - pb) - 2 * v * (1 - pb)) :
    ta + tb - ta * tb = 1 - sa * sb := by
  subst etb eta esb esa
  ring

/-- In polynomial form, for positive real u, v, pa and pb, the AND of the opposite rails ta and tb equals the complement of the OR of the gate inputs sa and sb. -/
theorem and_of_opposite_rails_eq_complement_of_or (u v pa pb sa sb ta tb : ℝ) (hu : 0 < u) (hv : 0 < v) (hpa : 0 < pa) (hpb : 0 < pb)
    (esa : sa = u + pa - 2 * u * pa) (esb : sb = v + pb - 2 * v * pb)
    (eta : ta = u + (1 - pa) - 2 * u * (1 - pa)) (etb : tb = v + (1 - pb) - 2 * v * (1 - pb)) :
    ta * tb = 1 - (sa + sb - sa * sb) := by
  subst etb eta esb esa
  ring

end DeMorganSLawsInArithmetic
